import Mathlib

/-!
# Gate capacitance of a two-dimensional hole channel: sensitivities, calibration errors and spin splitting

Holes in a two-dimensional channel (modelling monolayer WSe₂) are independent fermions at temperature T with constant density of states D, gated through a geometric capacitance C_g, without traps or stray capacitance. With the split-off spin subband empty, the inverse gate capacitance (capacitances per area) at hole density nn is S = ss + bb/(1−exp(−x)), where ss = 1/C_g, bb = 1/(q²D), AA = k_BT/q², x = nn·bb/AA, and q is the elementary charge.

Under miscalibration, capacitance readings are 1+ga times the true values, the stated density nn is 1+nv times the true one, and the true temperature is 1+th times the stated one, which defines AA.

When a second subband with the same D, split off by Δ, is included, x = ln(1+z) + ln(1+ep·z), where ep = exp(−Δ/k_BT), z = exp(μ/k_BT), and μ is the hole chemical potential.
-/

open Real

namespace GateCapacitanceOfATwoDimensional

/-- For x > 0, the logarithmic derivative of x/sinh x with respect to ln x is 1 − x·coth x. Here x/sinh x is the scaled difference (2·nn/AA)·[S(nn) − S(2·nn)] of the inverse capacitances at two densities. -/
theorem log_derivative_of_two_reading_ratio (x : ℝ) (hx : 0 < x) :
    x * deriv (fun x ↦ log (x / sinh x)) x = 1 - x / tanh x := by
  have hder : HasDerivAt (fun x ↦ log (x / sinh x)) _ x :=
    ((hasDerivAt_id' _).fun_div (hasDerivAt_id' _).sinh (by positivity)).log (by positivity)
  rw [hder.deriv]
  rw [Real.tanh_eq_sinh_div_cosh]
  field_simp

/-- At fixed nn and AA, applying −bb·∂/∂bb, which is ∂/∂ln D, to the inverse quantum capacitance bb/(1 − exp(−x)) gives −bb·u, where u = 1/(1 − exp(−x)) − x·exp(−x)/(1 − exp(−x))² and x = nn·bb/AA. -/
theorem inverse_capacitance_sensitivity_to_density_of_states (bb AA nn : ℝ) (hbb : 0 < bb) (hAA : 0 < AA) (hnn : 0 < nn)
    (hne : 1 - exp ((-nn) * bb / AA) ≠ 0) (hne1 : 1 - exp (-(nn * bb / AA)) ≠ 0)
    (hne2 : (1 - exp (-(nn * bb / AA))) ^ 2 ≠ 0) :
    (-bb) * deriv (fun bb ↦ bb / (1 - exp ((-nn) * bb / AA))) bb = (-bb) * (1 / (1 - exp (-(nn * bb / AA))) - nn * bb / AA * exp (-(nn * bb / AA)) / (1 - exp (-(nn * bb / AA))) ^ 2) := by
  have hder : HasDerivAt (fun bb ↦ bb / (1 - exp ((-nn) * bb / AA))) _ bb :=
    (hasDerivAt_id' _).fun_div ((((hasDerivAt_id' _).const_mul (-nn)).div_const AA).exp.const_sub 1) hne
  rw [hder.deriv]
  field_simp

/-- At fixed nn and bb, the derivative of the inverse quantum capacitance bb/(1 − exp(−x)) with respect to ln AA is bb·v, where v = x·exp(−x)/(1 − exp(−x))² and x = nn·bb/AA. -/
theorem inverse_capacitance_sensitivity_to_temperature (bb AA nn : ℝ) (hbb : 0 < bb) (hAA : 0 < AA) (hnn : 0 < nn)
    (hne : 1 - exp ((-nn) * bb / AA) ≠ 0) (hne1 : (1 - exp (-(nn * bb / AA))) ^ 2 ≠ 0) :
    AA * deriv (fun AA ↦ bb / (1 - exp ((-nn) * bb / AA))) AA = bb * (nn * bb / AA * exp (-(nn * bb / AA)) / (1 - exp (-(nn * bb / AA))) ^ 2) := by
  have hder : HasDerivAt (fun AA ↦ bb / (1 - exp ((-nn) * bb / AA))) _ AA :=
    (hasDerivAt_const _ bb).fun_div (((hasDerivAt_const _ ((-nn) * bb)).fun_div (hasDerivAt_id' _) (by positivity)).exp.const_sub 1) hne
  rw [hder.deriv]
  field_simp
  ring

/-- For positive calibration errors ga, nv and th, the inverse capacitance at the true density and temperature, divided by the gain 1 + ga, equals the model expression at the stated density nn with the apparent parameters ss/(1 + ga), bb/(1 + ga) and AA·(1 + nv)·(1 + th)/(1 + ga). -/
theorem miscalibrated_readings_follow_model_with_apparent_parameters (bb AA nn ss ga nv th : ℝ) (hbb : 0 < bb) (hAA : 0 < AA) (hnn : 0 < nn) (hss : 0 < ss)
    (hga : 0 < ga) (hnv : 0 < nv) (hth : 0 < th)
    (hne : 1 - exp ((-(nn / (1 + nv))) * bb / (AA * (1 + th))) ≠ 0)
    (hne1 : 1 - exp ((-nn) * (bb / (1 + ga)) / (AA * (1 + nv) * (1 + th) / (1 + ga))) ≠ 0) :
    (ss + bb / (1 - exp ((-(nn / (1 + nv))) * bb / (AA * (1 + th))))) / (1 + ga) = ss / (1 + ga) + bb / (1 + ga) / (1 - exp ((-nn) * (bb / (1 + ga)) / (AA * (1 + nv) * (1 + th) / (1 + ga)))) := by
  field_simp

/-- For two subbands, with x = ln(1 + z) + ln(1 + ep·z), the quantum capacitance in units of q²D, z·dx/dz, equals 1 − 1/P + ep·z²/P, where P = (1 + z)(1 + ep·z) = exp(x). -/
theorem quantum_capacitance_with_split_off_subband (z ep : ℝ) (hz : 0 < z) (hep : 0 < ep) :
    z * deriv (fun z ↦ log (1 + z) + log (1 + ep * z)) z = 1 - 1 / ((1 + z) * (1 + ep * z)) + ep * z ^ 2 / ((1 + z) * (1 + ep * z)) := by
  have hder : HasDerivAt (fun z ↦ log (1 + z) + log (1 + ep * z)) _ z :=
    (((hasDerivAt_id' _).const_add 1).log (by positivity)).fun_add ((((hasDerivAt_id' _).const_mul ep).const_add 1).log (by positivity))
  rw [hder.deriv]
  field_simp
  ring

end GateCapacitanceOfATwoDimensional
